import Mathlib

/-!
# Dislocation multiplication at constant stress

Dislocations multiply in a crystal at constant temperature and constant resolved shear stress p. Their density n (line length per volume) is uniform, all of them are mobile, and n changes by multiplication alone. They oppose the applied stress by a back stress a√n, which leaves the effective stress p − a√n. The dislocation velocity is b times the effective stress, with the mobility b. A line of unit length that advances by a unit distance generates the new length k times the effective stress. The density therefore grows at the rate k·n·b·(p − a√n)².

The ratio of back stress to applied stress is a√n/p, written x in the second theorem. In the dimensionless time k·b·p²·t/2, where t is the time, this ratio grows at the rate x(1 − x)².
-/

open Real

namespace DislocationMultiplicationAtConstantStress

/-- The derivative of the stress ratio a√n/p with respect to the density n, multiplied by the growth rate of the density, equals k·b·p²/2 times the ratio times the square of one minus the ratio. -/
theorem stress_ratio_rate_from_density_rate (k b a n p : ℝ) (hk : 0 < k) (hb : 0 < b) (ha : 0 < a) (hn : 0 < n) (hp : 0 < p) :
    deriv (fun n ↦ a * √n / p) n * k * n * b * (p - a * √n) ^ 2 = k * b * p ^ 2 / 2 * (a * √n / p) * (1 - a * √n / p) ^ 2 := by
  have hder : HasDerivAt (fun n ↦ a * √n / p) _ n :=
    (((hasDerivAt_id' _).sqrt (by positivity)).const_mul a).div_const p
  rw [hder.deriv]
  grind

/-- For positive x other than 1, the reciprocal of the dimensionless rate x(1 − x)² is the sum of the partial fractions 1/x, 1/(1 − x) and 1/(1 − x)². -/
theorem partial_fractions_of_reciprocal_rate (x : ℝ) (hx : 0 < x) (hne : 1 - x ≠ 0) (hne1 : (1 - x) ^ 2 ≠ 0)
    (hne2 : x * (1 - x) ^ 2 ≠ 0) :
    1 / x + 1 / (1 - x) + 1 / (1 - x) ^ 2 = 1 / (x * (1 - x) ^ 2) := by
  field_simp
  ring

end DislocationMultiplicationAtConstantStress
